import Mathlib

/-!
# Mean latent defect counts of tested dies with partly correlated killer and latent densities

A die carries killer and latent defects, with independent Poisson counts of means λX and sg·λZ at given normalised densities X and Z. Both densities vary between dies, gamma distributed with mean 1 and shape sa, the clustering parameter. Only dies without killer defects pass the test. λ is the mean killer count per die, su = λ/sa, and sg is the number of latent defects per killer defect before testing. se = 1 − ρ, where ρ is the correlation coefficient of X and Z. Write w = su/(1 + su). Mean latent counts assume that the mean of Z at given X is linear in X; shared density means Z = X. In neighbourhood screening, sn dies have common X and Z and conditionally independent counts, and are accepted only if all pass. The theorems are algebraic identities for positive reals.
-/

open Real

namespace MeanLatentDefectCountsOfTested

/-- The expression 1 − ρw for the mean latent count of passed dies relative to its untested value equals the shared-density factor 1/(1 + su) times the correction 1 + se·su. -/
theorem latent_reduction_factor_eq_shared_factor_times_correction (su se : ℝ) (hsu : 0 < su) (hse : 0 < se) :
    1 - (1 - se) * su / (1 + su) = (1 + se * su) / (1 + su) := by
  field_simp
  ring

/-- The shared-density mean latent count of passed dies, sg·sa·w, multiplied by the correction 1 + se·su, equals ρ·sg·sa·w + se·sg·λ, where λ = sa·su. -/
theorem corrected_latent_count_splits_into_two_terms (sa sg su se : ℝ) (hsa : 0 < sa) (hsg : 0 < sg) (hsu : 0 < su) (hse : 0 < se) :
    sg * sa * su / (1 + su) * (1 + se * su) = (1 - se) * sg * sa * su / (1 + su) + se * sg * sa * su := by
  field_simp
  ring

/-- The fraction w = su/(1 + su), by which the test lowers the mean killer density, satisfies 1 − w² = (1 + 2·su)/(1 + su)². -/
theorem one_sub_sq_killer_reduction_fraction (su : ℝ) (hsu : 0 < su) :
    1 - (su / (1 + su)) ^ 2 = (1 + 2 * su) / (1 + su) ^ 2 := by
  field_simp
  ring

/-- For screening in groups of sn dies, the expression se + ρ/(1 + sn·su) for the mean latent count of accepted dies relative to its untested value equals the shared-density factor 1/(1 + sn·su) times the correction 1 + sn·se·su. -/
theorem screened_latent_factor_eq_shared_factor_times_correction (su sn se : ℝ) (hsu : 0 < su) (hsn : 0 < sn) (hse : 0 < se) :
    se + (1 - se) / (1 + sn * su) = (1 + sn * se * su) / (1 + sn * su) := by
  field_simp
  ring

end MeanLatentDefectCountsOfTested
